import Mathlib

/-!
# Deposition rate and ionised flux fraction in high-power impulse magnetron sputtering

In high-power impulse magnetron sputtering, part of the sputtered metal is ionised, and some of these ions are pulled back to the target. A fraction a of the sputtered atoms is ionised, and a fraction b of these ions returns to the target. Neutrals and escaped ions reach the substrate with equal probability, except where q appears: q is the ions' probability divided by that of the neutrals. Metal that reaches the substrate stays there.

The forward fraction rfun is the share of sputtered atoms that do not return as ions. The ionised flux fraction Ffun is the share of ions among the metal particles reaching the substrate; f is the same quantity as an independent variable. The share of sputtered atoms that return as ions is x = ab, and Ym is the constant number of target atoms ejected per returning metal ion.
-/

open Real

namespace DepositionRateAndIonisedFluxFraction

/-- The ionised flux fraction at the substrate minus the ionised fraction a of the sputtered atoms equals −ab(1 − a)/(1 − ab). -/
theorem ionised_flux_fraction_sub_ionised_fraction (a b Ffun : ℝ) (ha : 0 < a) (hb : 0 < b) (hne : 1 - a * b ≠ 0)
    (eFfun : Ffun = a * (1 - b) / (1 - a * b)) :
    Ffun - a = (-a) * b * (1 - a) / (1 - a * b) := by
  subst eFfun
  field_simp
  ring

/-- At fixed return fraction b, the derivative of the forward fraction 1 − ab with respect to the ionised fraction a is −b. -/
theorem deriv_forward_fraction_wrt_ionised_fraction (a b : ℝ) (ha : 0 < a) (hb : 0 < b) :
    deriv (fun a ↦ 1 - a * b) a = -b := by
  have hder : HasDerivAt (fun a ↦ 1 - a * b) _ a :=
    ((hasDerivAt_id' _).mul_const b).const_sub 1
  rw [hder.deriv]
  ring

/-- At fixed return fraction b, the derivative of the ionised flux fraction a(1 − b)/(1 − ab) with respect to the ionised fraction a is (1 − b)/(1 − ab)². -/
theorem deriv_ionised_flux_fraction_wrt_ionised_fraction (a b : ℝ) (ha : 0 < a) (hb : 0 < b) (hne : 1 - a * b ≠ 0) (hne1 : (1 - a * b) ^ 2 ≠ 0) :
    deriv (fun a ↦ a * (1 - b) / (1 - a * b)) a = (1 - b) / (1 - a * b) ^ 2 := by
  have hder : HasDerivAt (fun a ↦ a * (1 - b) / (1 - a * b)) _ a :=
    ((hasDerivAt_id' _).mul_const (1 - b)).fun_div (((hasDerivAt_id' _).mul_const b).const_sub 1) hne
  rw [hder.deriv]
  ring

/-- The forward fraction, expressed through the ionised flux fraction Ffun and the return fraction b, is (1 − b)/(1 − b + b·Ffun). -/
theorem forward_fraction_eq_of_ionised_flux_fraction (a b Ffun rfun : ℝ) (ha : 0 < a) (hb : 0 < b) (hne : 1 - a * b ≠ 0)
    (hne1 : 1 - b + b * Ffun ≠ 0) (eFfun : Ffun = a * (1 - b) / (1 - a * b))
    (erfun : rfun = 1 - a * b) :
    (1 - b) / (1 - b + b * Ffun) = rfun := by
  subst erfun eFfun
  grind

/-- At fixed return fraction b, the derivative of the forward fraction (1 − b)/(1 − b + bf) with respect to the ionised flux fraction f is −b(1 − b)/(1 − b + bf)². -/
theorem deriv_forward_fraction_wrt_ionised_flux_fraction (b f : ℝ) (hb : 0 < b) (hf : 0 < f) (hne : 1 - b + b * f ≠ 0)
    (hne1 : (1 - b + b * f) ^ 2 ≠ 0) :
    deriv (fun f ↦ (1 - b) / (1 - b + b * f)) f = (-b) * (1 - b) / (1 - b + b * f) ^ 2 := by
  have hder : HasDerivAt (fun f ↦ (1 - b) / (1 - b + b * f)) _ f :=
    (hasDerivAt_const _ (1 - b)).fun_div (((hasDerivAt_id' _).const_mul b).const_add (1 - b)) hne
  rw [hder.deriv]
  ring

/-- At fixed ionised fraction a, the derivative of the ionised flux fraction a(1 − b)/(1 − ab) with respect to the return fraction b is −a(1 − a)/(1 − ab)². -/
theorem deriv_ionised_flux_fraction_wrt_return_fraction (a b : ℝ) (ha : 0 < a) (hb : 0 < b) (hne : 1 - a * b ≠ 0) (hne1 : (1 - a * b) ^ 2 ≠ 0) :
    deriv (fun b ↦ a * (1 - b) / (1 - a * b)) b = (-a) * (1 - a) / (1 - a * b) ^ 2 := by
  have hder : HasDerivAt (fun b ↦ a * (1 - b) / (1 - a * b)) _ b :=
    (((hasDerivAt_id' _).const_sub 1).const_mul a).fun_div (((hasDerivAt_id' _).const_mul a).const_sub 1) hne
  rw [hder.deriv]
  ring

/-- The ionised fraction a of the sputtered atoms follows from the forward fraction and the ionised flux fraction as 1 − rfun·(1 − Ffun). -/
theorem ionised_fraction_from_forward_and_flux_fractions (a b Ffun rfun : ℝ) (ha : 0 < a) (hb : 0 < b) (hne : 1 - a * b ≠ 0)
    (eFfun : Ffun = a * (1 - b) / (1 - a * b)) (erfun : rfun = 1 - a * b) :
    1 - rfun * (1 - Ffun) = a := by
  subst erfun eFfun
  field_simp
  ring

/-- When the ions' probability of reaching the substrate is q times that of the neutrals, the ionised flux fraction equals the equal-transport expression a(1 − b)/(1 − ab) with b replaced by 1 − q(1 − b). -/
theorem ionised_flux_fraction_unequal_transport_eq_effective_return (a b q : ℝ) (ha : 0 < a) (hb : 0 < b) (hq : 0 < q) (hne : 1 - a + q * a * (1 - b) ≠ 0)
    (hne1 : 1 - a * (1 - q * (1 - b)) ≠ 0) :
    q * a * (1 - b) / (1 - a + q * a * (1 - b)) = a * (1 - (1 - q * (1 - b))) / (1 - a * (1 - q * (1 - b))) := by
  ring

/-- At a fixed flux of process-gas ions to the target, the deposition rate relative to its value at x = 0 is (1 − x)/(1 − x·Ym). Its derivative with respect to the returning share x is (Ym − 1)/(1 − x·Ym)². -/
theorem deriv_relative_deposition_rate_fixed_gas_ion_flux (x Ym : ℝ) (hx : 0 < x) (hYm : 0 < Ym) (hne : 1 - x * Ym ≠ 0)
    (hne1 : (1 - x * Ym) ^ 2 ≠ 0) :
    deriv (fun x ↦ (1 - x) / (1 - x * Ym)) x = (Ym - 1) / (1 - x * Ym) ^ 2 := by
  have hder : HasDerivAt (fun x ↦ (1 - x) / (1 - x * Ym)) _ x :=
    ((hasDerivAt_id' _).const_sub 1).fun_div (((hasDerivAt_id' _).mul_const Ym).const_sub 1) hne
  rw [hder.deriv]
  ring

end DepositionRateAndIonisedFluxFraction
